import Mathlib

/-!
# Attachment instability of a CF₄ plasma column: sensitivity of the growth rate and the marginal field to the exponents

A CF₄ plasma column carries a fixed current density. Premises: quasi-neutrality, constant electron mobility, local instantaneous electron energy balance, constant detachment from F⁻, no wall loss or recombination.

The steady ionization and attachment frequencies per electron are ni and na. Ionization frequency, attachment frequency and energy loss per electron vary as electron temperature to the powers kI, kA and kl. A small electron density disturbance along the current grows at the rate γ = na(2·kA/kl − 1) − ni(2·kI/kl − 1).

Attachment and ionization frequencies vary with the electric field with exponents aa = 2·kA/kl and bb = 2·kI/kl; at the operating field E₂ their values are r2 (attachment) and q2 (ionization). With these power laws continued at fixed gas density, γ vanishes at the marginal field E*, where us = ln(E*/E₂) = ln[r2(aa − 1)/(q2(bb − 1))]/(bb − aa).
-/

open Real

namespace AttachmentInstabilityOfACfPlasma

/-- The derivative of the growth rate γ with respect to the energy loss exponent kl, with na, ni, kA and kI held fixed, is −[(2·kA/kl)·na − (2·kI/kl)·ni]/kl. -/
theorem growth_rate_deriv_energy_loss_exponent (ni na kI kA kl : ℝ) (hni : 0 < ni) (hna : 0 < na) (hkI : 0 < kI) (hkA : 0 < kA)
    (hkl : 0 < kl) :
    deriv (fun kl ↦ na * (2 * kA / kl - 1) - ni * (2 * kI / kl - 1)) kl = (-(2 * kA / kl * na - 2 * kI / kl * ni)) / kl := by
  have hder : HasDerivAt (fun kl ↦ na * (2 * kA / kl - 1) - ni * (2 * kI / kl - 1)) _ kl :=
    ((((hasDerivAt_const _ (2 * kA)).fun_div (hasDerivAt_id' _) (by positivity)).sub_const 1).const_mul na).fun_sub ((((hasDerivAt_const _ (2 * kI)).fun_div (hasDerivAt_id' _) (by positivity)).sub_const 1).const_mul ni)
  rw [hder.deriv]
  ring

/-- At fixed na and ni, the growth rate satisfies kA·∂γ/∂kA + kI·∂γ/∂kI + kl·∂γ/∂kl = 0. That is, a common factor on the three temperature exponents leaves γ unchanged to first order. -/
theorem growth_rate_stationary_under_common_scaling_of_exponents (ni na kI kA kl : ℝ) (hni : 0 < ni) (hna : 0 < na) (hkI : 0 < kI) (hkA : 0 < kA)
    (hkl : 0 < kl) :
    kA * deriv (fun kA ↦ na * (2 * kA / kl - 1) - ni * (2 * kI / kl - 1)) kA + kI * deriv (fun kI ↦ na * (2 * kA / kl - 1) - ni * (2 * kI / kl - 1)) kI + kl * deriv (fun kl ↦ na * (2 * kA / kl - 1) - ni * (2 * kI / kl - 1)) kl = 0 := by
  have hder1 : HasDerivAt (fun kA ↦ na * (2 * kA / kl - 1) - ni * (2 * kI / kl - 1)) _ kA :=
    (((((hasDerivAt_id' _).const_mul 2).div_const kl).sub_const 1).const_mul na).sub_const (ni * (2 * kI / kl - 1))
  have hder2 : HasDerivAt (fun kI ↦ na * (2 * kA / kl - 1) - ni * (2 * kI / kl - 1)) _ kI :=
    (((((hasDerivAt_id' _).const_mul 2).div_const kl).sub_const 1).const_mul ni).const_sub (na * (2 * kA / kl - 1))
  have hder3 : HasDerivAt (fun kl ↦ na * (2 * kA / kl - 1) - ni * (2 * kI / kl - 1)) _ kl :=
    ((((hasDerivAt_const _ (2 * kA)).fun_div (hasDerivAt_id' _) (by positivity)).sub_const 1).const_mul na).fun_sub ((((hasDerivAt_const _ (2 * kI)).fun_div (hasDerivAt_id' _) (by positivity)).sub_const 1).const_mul ni)
  rw [hder1.deriv, hder2.deriv, hder3.deriv]
  field_simp
  ring

/-- The derivative of us = ln(E*/E₂) with respect to the field exponent of attachment aa, with r2, q2 and bb held fixed, is [1/(aa − 1) + us]/(bb − aa), provided aa and bb differ from each other and from 1. -/
theorem log_marginal_field_deriv_attachment_field_exponent (r2 q2 aa bb us : ℝ) (hr2 : 0 < r2) (hq2 : 0 < q2) (haa : 0 < aa) (hbb : 0 < bb)
    (hne : bb - aa ≠ 0) (hne1 : q2 * (bb - 1) ≠ 0) (hne2 : aa - 1 ≠ 0)
    (eus : us = log (r2 * (aa - 1) / (q2 * (bb - 1))) / (bb - aa)) :
    deriv (fun aa ↦ log (r2 * (aa - 1) / (q2 * (bb - 1))) / (bb - aa)) aa = (1 / (aa - 1) + us) / (bb - aa) := by
  subst eus
  have hder : HasDerivAt (fun aa ↦ log (r2 * (aa - 1) / (q2 * (bb - 1))) / (bb - aa)) _ aa :=
    (((((hasDerivAt_id' _).sub_const 1).const_mul r2).div_const (q2 * (bb - 1))).log (by positivity)).fun_div ((hasDerivAt_id' _).const_sub bb) hne
  rw [hder.deriv]
  grind

end AttachmentInstabilityOfACfPlasma
